import Mathlib

/-!
# Disturbance of a floating DRAM storage node by its six neighbours

In a model DRAM array, a floating storage node has capacitance a to the common plate and coupling capacitance b to each of its six nearest neighbours. The capacitances do not depend on voltage, the plate potential P is fixed, and the node has no other couplings.

The node starts at potential v0 and the neighbours at u1 to u6. The neighbour potentials then change by w1 to w6, and the node potential by shift. The charge on the node is qbefore before these changes and qafter after them.

If all six neighbours change by the same swing, the ratio of the node's shift to that swing is 6b/(a + 6b). The permitted value of this ratio is x, and bmax is the coupling capacitance x·a/(6(1 − x)).
-/

open Real

namespace DisturbanceOfAFloatingDramStorage

/-- If the node potential shifts by b/(a + 6b) times the sum of the six neighbours' potential changes, the charge on the node is the same after the changes as before. -/
theorem node_charge_unchanged_by_shift (a b v0 P u1 u2 u3 u4 u5 u6 w1 w2 w3 w4 w5 w6 shift qafter qbefore : ℝ) (ha : 0 < a)
    (hb : 0 < b) (eshift : shift = b * (w1 + w2 + w3 + w4 + w5 + w6) / (a + 6 * b))
    (eqafter : qafter = a * (v0 + shift - P) + b * (6 * (v0 + shift) - u1 - w1 - u2 - w2 - u3 - w3 - u4 - w4 - u5 - w5 - u6 - w6))
    (eqbefore : qbefore = a * (v0 - P) + b * (6 * v0 - u1 - u2 - u3 - u4 - u5 - u6)) :
    qafter = qbefore := by
  subst eqbefore eqafter eshift
  field_simp
  ring

/-- The fraction x of the node's total capacitance a + 6b, minus the capacitance 6b of the six couplings, equals x·a − 6(1 − x)·b. -/
theorem permitted_minus_coupling_capacitance (a b x : ℝ) (ha : 0 < a) (hb : 0 < b) (hx : 0 < x) :
    x * (a + 6 * b) - 6 * b = x * a - 6 * (1 - x) * b := by
  ring

/-- With coupling capacitance bmax to each neighbour, the ratio of the node's shift to the common swing of all six neighbours equals the permitted value x. -/
theorem shift_ratio_at_bmax_eq_permitted_ratio (a x bmax : ℝ) (ha : 0 < a) (hx : 0 < x) (hne : 6 * (1 - x) ≠ 0)
    (hne1 : a + 6 * bmax ≠ 0) (ebmax : bmax = x * a / (6 * (1 - x))) :
    6 * bmax / (a + 6 * bmax) = x := by
  subst ebmax
  grind

end DisturbanceOfAFloatingDramStorage
